import Mathlib

/-!
# Layer and Gibbs forms of the adsorption equation, and relative adsorptions

A flat interface separates two fluid phases α and β of components 1 and 2 in equilibrium. A layer encloses the inhomogeneous region; a dividing plane splits its thickness into ta on the α side and tb on the β side. Per area, the layer contains the total entropy sl and the total amounts g1, g2. The bulk phases have entropies per volume sa, sb and amounts per volume a1, a2 (in α) and b1, b2 (in β), with differences d1 = a1 − b1 and d2 = a2 − b2, both positive. The differentials of temperature, pressure and the two chemical potentials are dT, dpr, m1 and m2.

For the relative adsorptions, α is a liquid with mole fractions f1, f2 and β a vapour of negligible density. Bulk liquid is subtracted from the layer in such an amount that the remaining amounts per area, weighted with w1 and w2, sum to zero.
-/

open Real

namespace LayerAndGibbsFormsOfThe

/-- Let the pressure change obey the Gibbs–Duhem equation of phase α, and let the change of the first chemical potential be m1 = −((sa − sb)·dT + d2·m2)/d1. Then the Gibbs–Duhem equation of phase β holds as well. -/
theorem gibbs_duhem_beta_of_gibbs_duhem_alpha (sa sb b1 b2 d1 d2 dT m2 a1 a2 m1 dpr : ℝ) (hsa : 0 < sa) (hsb : 0 < sb) (hb1 : 0 < b1)
    (hb2 : 0 < b2) (hd1 : 0 < d1) (hd2 : 0 < d2) (hdT : 0 < dT) (hm2 : 0 < m2)
    (ea1 : a1 = b1 + d1) (ea2 : a2 = b2 + d2) (em1 : m1 = (-((sa - sb) * dT + d2 * m2)) / d1)
    (edpr : dpr = sa * dT + a1 * m1 + a2 * m2) :
    dpr = sb * dT + b1 * m1 + b2 * m2 := by
  subst edpr em1 ea2 ea1
  field_simp
  ring

/-- For changes that keep the two phases in equilibrium, the layer expression for the change of surface tension equals the Gibbs expression. The latter has no pressure term and contains the surface excesses of entropy and of both components in place of the layer totals. -/
theorem layer_form_eq_gibbs_form (sa sb b1 b2 d1 d2 ta tb sl g1 g2 dT m2 a1 a2 m1 dpr : ℝ) (hsa : 0 < sa) (hsb : 0 < sb)
    (hb1 : 0 < b1) (hb2 : 0 < b2) (hd1 : 0 < d1) (hd2 : 0 < d2) (hta : 0 < ta) (htb : 0 < tb)
    (hsl : 0 < sl) (hg1 : 0 < g1) (hg2 : 0 < g2) (hdT : 0 < dT) (hm2 : 0 < m2)
    (ea1 : a1 = b1 + d1) (ea2 : a2 = b2 + d2) (em1 : m1 = (-((sa - sb) * dT + d2 * m2)) / d1)
    (edpr : dpr = sa * dT + a1 * m1 + a2 * m2) :
    (-sl) * dT + (ta + tb) * dpr - g1 * m1 - g2 * m2 = (-(sl - ta * sa - tb * sb)) * dT - (g1 - ta * a1 - tb * b1) * m1 - (g2 - ta * a2 - tb * b2) * m2 := by
  subst edpr em1 ea2 ea1
  field_simp
  ring

/-- The relative adsorption of component 2 under the weights w1, w2 equals w1·(f1·g2 − f2·g1)/(w1·f1 + w2·f2). -/
theorem relative_adsorption_of_component_two (g1 g2 w1 w2 f1 f2 : ℝ) (hg1 : 0 < g1) (hg2 : 0 < g2) (hw1 : 0 < w1) (hw2 : 0 < w2)
    (hf1 : 0 < f1) (hf2 : 0 < f2) :
    g2 - f2 * (w1 * g1 + w2 * g2) / (w1 * f1 + w2 * f2) = w1 * (f1 * g2 - f2 * g1) / (w1 * f1 + w2 * f2) := by
  field_simp
  ring

/-- The relative adsorption of component 1 under the weights w1, w2 equals −w2·(f1·g2 − f2·g1)/(w1·f1 + w2·f2). -/
theorem relative_adsorption_of_component_one (g1 g2 w1 w2 f1 f2 : ℝ) (hg1 : 0 < g1) (hg2 : 0 < g2) (hw1 : 0 < w1) (hw2 : 0 < w2)
    (hf1 : 0 < f1) (hf2 : 0 < f2) :
    g1 - f1 * (w1 * g1 + w2 * g2) / (w1 * f1 + w2 * f2) = (-w2) * (f1 * g2 - f2 * g1) / (w1 * f1 + w2 * f2) := by
  field_simp
  ring

end LayerAndGibbsFormsOfThe
